import Mathlib

/-!
# Critical nucleus and nucleation barrier in an undercooled melt

A crystal nucleus forms inside a one-component undercooled melt at constant temperature and pressure. The nucleus carries no shear stress, the volumes per atom are constant, and the interface is sharp and isotropic, with curvature-independent energy gs per area. The driving force fs is the chemical potential of the melt minus that of the crystal, divided by the crystal's volume per atom. Forming a sphere of radius r takes the work W(r) = −4πr³·fs/3 + 4πr²·gs. The critical radius is 2·gs/fs, and the work there is the barrier.

Tms is the melting temperature and Ls the latent heat per crystal volume, both at the reference pressure; t is the absolute temperature and ds the undercooling Tms − t. cs is the constant heat capacity difference, melt minus crystal, per crystal volume. At the reference pressure with equal heat capacities, fs = Ls·ds/Tms. All variables are taken positive.
-/

open Real

namespace CriticalNucleusAndNucleationBarrierIn

/-- The entropy of melting per crystal volume, s(t) = Ls/Tms + cs·ln(t/Tms), satisfies t·s′(t) = cs. -/
theorem temperature_mul_deriv_melting_entropy_eq_heat_capacity_difference (t Ls Tms cs : ℝ) (ht : 0 < t) (hLs : 0 < Ls) (hTms : 0 < Tms) (hcs : 0 < cs) :
    t * deriv (fun t ↦ Ls / Tms + cs * log (t / Tms)) t = cs := by
  have hder : HasDerivAt (fun t ↦ Ls / Tms + cs * log (t / Tms)) _ t :=
    ((((hasDerivAt_id' _).div_const Tms).log (by positivity)).const_mul cs).const_add (Ls / Tms)
  rw [hder.deriv]
  field_simp

/-- The work of forming a crystalline sphere of the critical radius 2·gs/fs equals 16π·gs³/(3·fs²). -/
theorem work_at_critical_radius (gs fs : ℝ) (hgs : 0 < gs) (hfs : 0 < fs) :
    (-4) * π * (2 * gs / fs) ^ 3 * fs / 3 + 4 * π * (2 * gs / fs) ^ 2 * gs = 16 * π * gs ^ 3 / (3 * fs ^ 2) := by
  field_simp
  ring

/-- The barrier 16π·gs³/(3·fs²) equals one third of the interface energy of the sphere of critical radius 2·gs/fs. -/
theorem barrier_eq_third_of_interface_energy (gs fs : ℝ) (hgs : 0 < gs) (hfs : 0 < fs) :
    16 * π * gs ^ 3 / (3 * fs ^ 2) = 4 * π * gs * (2 * gs / fs) ^ 2 / 3 := by
  ring

/-- With the driving force Ls·ds/Tms, the work of forming a sphere of the critical radius 2·gs·Tms/(Ls·ds) equals 16π·gs³·Tms²/(3·Ls²·ds²). -/
theorem barrier_in_terms_of_undercooling (gs Ls Tms ds : ℝ) (hgs : 0 < gs) (hLs : 0 < Ls) (hTms : 0 < Tms) (hds : 0 < ds) :
    (-4) * π * (2 * gs * Tms / (Ls * ds)) ^ 3 * (Ls * ds / Tms) / 3 + 4 * π * (2 * gs * Tms / (Ls * ds)) ^ 2 * gs = 16 * π * gs ^ 3 * Tms ^ 2 / (3 * Ls ^ 2 * ds ^ 2) := by
  field_simp
  ring

/-- At fixed driving force, the interface energy gs times the derivative of the logarithm of the barrier with respect to gs equals 3. -/
theorem barrier_log_sensitivity_to_interface_energy_eq_three (gs fs : ℝ) (hgs : 0 < gs) (hfs : 0 < fs) :
    gs * deriv (fun gs ↦ log (16 * π * gs ^ 3 / (3 * fs ^ 2))) gs = 3 := by
  have hder : HasDerivAt (fun gs ↦ log (16 * π * gs ^ 3 / (3 * fs ^ 2))) _ gs :=
    ((((hasDerivAt_id' _).fun_pow 3).const_mul (16 * π)).div_const (3 * fs ^ 2)).log (by positivity)
  rw [hder.deriv]
  field_simp
  ring

/-- At fixed interface energy, the driving force fs times the derivative of the logarithm of the barrier with respect to fs equals −2. -/
theorem barrier_log_sensitivity_to_driving_force_eq_neg_two (gs fs : ℝ) (hgs : 0 < gs) (hfs : 0 < fs) :
    fs * deriv (fun fs ↦ log (16 * π * gs ^ 3 / (3 * fs ^ 2))) fs = -2 := by
  have hder : HasDerivAt (fun fs ↦ log (16 * π * gs ^ 3 / (3 * fs ^ 2))) _ fs :=
    ((hasDerivAt_const _ (16 * π * gs ^ 3)).fun_div (((hasDerivAt_id' _).fun_pow 2).const_mul 3) (by positivity)).log (by positivity)
  rw [hder.deriv]
  field_simp
  ring

end CriticalNucleusAndNucleationBarrierIn
